import Mathlib

/-!
# Silicon dangling bond: bond angle versus angle to the axis

A silicon atom with orthonormal 3s and 3p orbitals has three back bonds with threefold symmetry about z and a dangling bond along +z. The four hybrids are orthonormal, and each back hybrid points along its bond with 3s weight a, leaving 3s weight 1 − 3a for the dangling hybrid. In the theorems, b is the angle between a back bond and +z. The angle θ between two back bonds satisfies cos θ = (3 cos²b − 1)/2, and cos θ is the overlap of the 3p orbitals along those bonds. Orthogonality of the back hybrids gives a = −cos θ/(1 − cos θ). A mistaken attempt takes the overlap to be cos b instead and obtains a = −cos b/(1 − cos b). The theorems are algebraic steps concerning this mistake.
-/

open Real

namespace SiliconDanglingBondBondAngleVersus

/-- For b > 0 with cos b ≠ 1, inserting the mistaken back-hybrid weight a = −cos b/(1 − cos b) into the dangling hybrid's 3s weight 1 − 3a gives (1 + 2 cos b)/(1 − cos b). -/
theorem dangling_s_weight_from_mistaken_overlap (b : ℝ) (hb : 0 < b) (hne : 1 - cos b ≠ 0) :
    1 - 3 * ((-cos b) / (1 - cos b)) = (1 + 2 * cos b) / (1 - cos b) := by
  field_simp
  ring

/-- For b > 0, the true 3p overlap (3 cos²b − 1)/2 minus the mistaken overlap cos b equals (3 cos b + 1)(cos b − 1)/2. -/
theorem true_minus_mistaken_overlap_factorization (b : ℝ) (hb : 0 < b) :
    (3 * (cos b) ^ 2 - 1) / 2 - cos b = (3 * cos b + 1) * (cos b - 1) / 2 := by
  ring

end SiliconDanglingBondBondAngleVersus
